import Mathlib

/-!
# Ion-peak separation in collective Thomson scattering

Light of vacuum wavelength ls and speed cc scatters through angle t from a plasma with one ion species, isothermal electrons and adiabatic ions (index 3), without drift, magnetic field or damping. For small frequency shifts the scattering wavenumber is ks = 4π sin(t/2)/ls. Ls is the Debye length, Zs the ion charge number, Ms the ion mass; Tes and Tis are the electron and ion temperatures as energies.

The ion peaks lie at the zeros of the dielectric function ε = 1 + 1/(ks²Ls²) − ω_pi²/(ω² − 3ks²Tis/Ms), where ω_pi² = Zs·Tes/(Ms·Ls²) is the squared ion plasma frequency. The sound speed c_s is given by c_s² = [Zs·Tes/(1 + ks²Ls²) + 3Tis]/Ms. The peaks have angular frequencies 2π·cc/ls ∓ ks·c_s. The differentiation variable b is the downward angular-frequency shift for a single wavelength, and the sound speed for the peak separation.
-/

open Real

namespace IonPeakSeparationInCollectiveThomson

/-- At ω² = ks²c_s², the ion term ω_pi²/(ω² − 3ks²Tis/Ms) equals 1 + 1/(ks²Ls²), so the dielectric function vanishes. -/
theorem dielectric_function_vanishes_at_ion_acoustic_frequency (ks Ls Zs Tes Tis Ms : ℝ) (hks : 0 < ks) (hLs : 0 < Ls) (hZs : 0 < Zs) (hTes : 0 < Tes)
    (hTis : 0 < Tis) (hMs : 0 < Ms)
    (hne : ks ^ 2 * (Zs * Tes / (1 + ks ^ 2 * Ls ^ 2) + 3 * Tis) / Ms - 3 * ks ^ 2 * Tis / Ms ≠ 0) :
    Zs * Tes / (Ms * Ls ^ 2) / (ks ^ 2 * (Zs * Tes / (1 + ks ^ 2 * Ls ^ 2) + 3 * Tis) / Ms - 3 * ks ^ 2 * Tis / Ms) = 1 + 1 / (ks ^ 2 * Ls ^ 2) := by
  field_simp
  ring

/-- For light whose angular frequency lies b below the probe's 2π·cc/ls, the derivative of the wavelength with respect to b at b = 0 is ls²/(2π·cc). -/
theorem wavelength_shift_per_angular_frequency_downshift (cc ls : ℝ) (hcc : 0 < cc) (hls : 0 < ls) (hne : 2 * π * cc / ls - 0 ≠ 0) :
    deriv (fun b ↦ 2 * π * cc / (2 * π * cc / ls - b)) 0 = ls ^ 2 / (2 * π * cc) := by
  have hder : HasDerivAt (fun b ↦ 2 * π * cc / (2 * π * cc / ls - b)) _ 0 :=
    (hasDerivAt_const _ (2 * π * cc)).fun_div ((hasDerivAt_id' _).const_sub (2 * π * cc / ls)) (by positivity)
  rw [hder.deriv]
  field_simp
  ring

/-- The derivative of the wavelength separation of the two ion peaks with respect to the sound speed b at b = 0, divided by the probe wavelength, is 4 sin(t/2)/cc. -/
theorem relative_peak_separation_first_order_in_sound_speed (t cc ls : ℝ) (ht : 0 < t) (hcc : 0 < cc) (hls : 0 < ls)
    (hne : 2 * π * cc / ls - 4 * π * sin (t / 2) * 0 / ls ≠ 0)
    (hne1 : 2 * π * cc / ls + 4 * π * sin (t / 2) * 0 / ls ≠ 0) :
    deriv (fun b ↦ 2 * π * cc / (2 * π * cc / ls - 4 * π * sin (t / 2) * b / ls) - 2 * π * cc / (2 * π * cc / ls + 4 * π * sin (t / 2) * b / ls)) 0 / ls = 4 * sin (t / 2) / cc := by
  have hder : HasDerivAt (fun b ↦ 2 * π * cc / (2 * π * cc / ls - 4 * π * sin (t / 2) * b / ls) - 2 * π * cc / (2 * π * cc / ls + 4 * π * sin (t / 2) * b / ls)) _ 0 :=
    ((hasDerivAt_const _ (2 * π * cc)).fun_div ((((hasDerivAt_id' _).const_mul (4 * π * sin (t / 2))).div_const ls).const_sub (2 * π * cc / ls)) (by positivity)).fun_sub ((hasDerivAt_const _ (2 * π * cc)).fun_div ((((hasDerivAt_id' _).const_mul (4 * π * sin (t / 2))).div_const ls).const_add (2 * π * cc / ls)) (by positivity))
  rw [hder.deriv]
  field_simp
  ring

/-- Replacing Zs by Z′ = 4Zs + 9(Tis/Tes)(1 + ks²Ls²), at fixed temperatures, wavenumber and Debye length, multiplies Ms·c_s² = Zs·Tes/(1 + ks²Ls²) + 3Tis by four, which corresponds to twice the sound speed. -/
theorem apparent_charge_for_doubled_sound_speed (ks Ls Zs Tes Tis : ℝ) (hks : 0 < ks) (hLs : 0 < Ls) (hZs : 0 < Zs) (hTes : 0 < Tes)
    (hTis : 0 < Tis) :
    (4 * Zs + 9 * (Tis / Tes) * (1 + ks ^ 2 * Ls ^ 2)) * Tes / (1 + ks ^ 2 * Ls ^ 2) + 3 * Tis = 4 * (Zs * Tes / (1 + ks ^ 2 * Ls ^ 2) + 3 * Tis) := by
  field_simp
  ring

end IonPeakSeparationInCollectiveThomson
